import Mathlib

/-!
# Phosphorus diffusion in silicon by interstitial and vacancy pairs

Phosphorus donors in silicon diffuse in pairs with interstitials and with vacancies. The diffusivity is taken as D = D₁·S + (D₂/S)·(n/nᵢ)², where n is the electron concentration and nᵢ its intrinsic value. D₁ and D₂ are the interstitial and vacancy terms at S = 1 and n = nᵢ.

S is the interstitial supersaturation, the ratio of the neutral interstitial concentration to its equilibrium value. kk is √(D₁/D₂), u is ln(n/nᵢ), and share is the vacancy term's fraction of D. Thus kk²·S + exp(2u)/S is D/D₂.

The two terms of D are equal at the electron concentration nₖ = nᵢ·kk·S. With charge neutrality C = n − p and np = nᵢ², where p is the hole concentration, the donor concentration C at this crossing is nᵢ·(kk·S − 1/(kk·S)).
-/

open Real

namespace PhosphorusDiffusionInSiliconByInterstitial

/-- At fixed supersaturation, the derivative of ln(D/D₂) with respect to u = ln(n/nᵢ) is twice the vacancy share of the diffusivity. -/
theorem log_slope_of_diffusivity_eq_twice_vacancy_share (S kk u share : ℝ) (hS : 0 < S) (hkk : 0 < kk)
    (eshare : share = exp (2 * u) / S / (kk ^ 2 * S + exp (2 * u) / S)) :
    deriv (fun u ↦ log (kk ^ 2 * S + exp (2 * u) / S)) u = 2 * share := by
  subst eshare
  have hder : HasDerivAt (fun u ↦ log (kk ^ 2 * S + exp (2 * u) / S)) _ u :=
    ((((hasDerivAt_id' _).const_mul 2).exp.div_const S).const_add (kk ^ 2 * S)).log (by positivity)
  rw [hder.deriv]
  ring

/-- For nₖ ≠ nᵢ and fixed kk, the relative change of the donor concentration at the crossing per relative change of the supersaturation is (nₖ² + nᵢ²)/(nₖ² − nᵢ²), with nₖ/nᵢ = kk·S. -/
theorem relative_response_of_crossing_donor_concentration_to_supersaturation (S kk : ℝ) (hS : 0 < S) (hkk : 0 < kk) (hne : kk * S - 1 / (kk * S) ≠ 0)
    (hne1 : (kk * S) ^ 2 - 1 ≠ 0) :
    S * deriv (fun S ↦ kk * S - 1 / (kk * S)) S / (kk * S - 1 / (kk * S)) = ((kk * S) ^ 2 + 1) / ((kk * S) ^ 2 - 1) := by
  have hder : HasDerivAt (fun S ↦ kk * S - 1 / (kk * S)) _ S :=
    ((hasDerivAt_id' _).const_mul kk).fun_sub ((hasDerivAt_const _ 1).fun_div ((hasDerivAt_id' _).const_mul kk) (by positivity))
  rw [hder.deriv]
  field_simp
  ring

end PhosphorusDiffusionInSiliconByInterstitial
